import Mathlib

/-!
# Two-loop coefficients of the massive N-component φ⁴ model in three dimensions

The three-dimensional φ⁴ model with interaction u₀(φ²)²/4! is treated above its critical temperature, to two loops. The mass m (the inverse second-moment correlation length), field factor Z and renormalised coupling u are defined at zero momentum. N is the number of field components, taken as a positive real. The scaled renormalised and bare couplings are g = (N+8)u/(48π) and g₀ = (N+8)u₀/(48πm).

The diagram values are taken as given. The sunset diagram S(p) enters the two-point vertex as −(N+2)u₀²S(p)/18, with dS/dp² = −(2/27)B₀² at p = 0, where B₀ = 1/(8πm). The coefficient cN is defined by g = g₀ − g₀² + cN·g₀³. The coefficient aN is minus the cubic coefficient of β = m·dg/dm = −g + g² − aN·g³, and etaN is the anomalous dimension η = m·d(ln Z)/dm to order g². Both mass derivatives are at fixed u₀.
-/

open Real

namespace TwoLoopCoefficientsOfTheMassive

/-- The sunset weight (N+2)/18 times the factor 2/27 from its slope in p² equals (N+2)/243, the coefficient of (u₀B₀)² in 1/Z. -/
theorem sunset_weight_times_slope_factor (N : ℝ) (hN : 0 < N) :
    (N + 2) / 18 * (2 / 27) = (N + 2) / 243 := by
  ring

/-- The two-loop coefficients cN = 1 + 2(41N+190)/(27(N+8)²) and aN = 4(41N+190)/(27(N+8)²) satisfy 2(cN − 1) = aN. -/
theorem beta_coefficient_from_coupling_coefficient (N aN cN : ℝ) (hN : 0 < N) (eaN : aN = 4 * (41 * N + 190) / (27 * (N + 8) ^ 2))
    (ecN : cN = 1 + 2 * (41 * N + 190) / (27 * (N + 8) ^ 2)) :
    2 * (cN - 1) = aN := by
  subst ecN eaN
  ring

/-- For u = 48πg/(N+8), the sunset weight (N+2)/18 times u²/(16π²) equals 27 times the two-loop anomalous dimension etaN = 8(N+2)g²/(27(N+8)²). -/
theorem sunset_prefactor_eq_twenty_seven_eta (N g etaN : ℝ) (hN : 0 < N) (hg : 0 < g)
    (eetaN : etaN = 8 * (N + 2) * g ^ 2 / (27 * (N + 8) ^ 2)) :
    (N + 2) / 18 * (48 * π * g / (N + 8)) ^ 2 / (16 * π ^ 2) = 27 * etaN := by
  subst eetaN
  field_simp
  ring

end TwoLoopCoefficientsOfTheMassive
